import Mathlib

/-!
# Ramp tracking of a PI-controlled wafer heater with a lagging sensor

A PI controller heats a wafer, a linear plant read through a first-order sensor lag. From rest, the setpoint ramps at rate rr. True error is temperature minus setpoint; measured error is setpoint minus reading.

The Laplace variable z is taken real and positive. Cz is the controller's transfer function (gain kc, integral time ti); Gz = k(1+n1·z)/Dz is the plant's (static gain k, Dz = 1+d1·z+d2·z²); 1/Mz is the sensor's (time constant ts); Tz is that from setpoint to temperature. Az = (1+ti·z)(1+n1·z), and Pz is the characteristic polynomial. tcz, tc and tcw denote the loop lag ti/(k·kc); dl is a relative excess of plant gain.

A first-order plant has time constant tp. For its underdamped loop with ti = tp, sg = 1/(2·ts) is the decay rate, w the damped angular frequency, and einf = rr·(ts−tcw) the limiting true error.
-/

open Real

namespace RampTrackingOfAPiControlled

/-- For the second-order plant, the transfer function from setpoint to wafer temperature is Az·Mz/Pz, with Pz = tcz·z·Dz·Mz + Az. -/
theorem closed_loop_transfer_function (z k kc ti ts n1 d1 d2 Az Mz Dz tcz Pz Cz Gz Tz : ℝ) (hz : 0 < z) (hk : 0 < k)
    (hkc : 0 < kc) (hti : 0 < ti) (hts : 0 < ts) (hn1 : 0 < n1) (hd1 : 0 < d1) (hd2 : 0 < d2)
    (eAz : Az = (1 + ti * z) * (1 + n1 * z)) (eMz : Mz = 1 + ts * z)
    (eDz : Dz = 1 + d1 * z + d2 * z ^ 2) (etcz : tcz = ti / (k * kc))
    (ePz : Pz = tcz * z * Dz * Mz + Az) (eCz : Cz = kc * (1 + 1 / (ti * z)))
    (eGz : Gz = k * (1 + n1 * z) / Dz) (eTz : Tz = Cz * Gz / (1 + Cz * Gz / Mz)) :
    Tz = Az * Mz / Pz := by
  subst eTz eGz eCz ePz etcz eDz eMz eAz
  field_simp
  ring

/-- For the second-order plant and the ramp with transform rr/z², the transform of the true error is rr·(ts·Az − tcz·Dz·Mz)/(z·Pz). -/
theorem true_error_transform_for_ramp (z k kc ti ts rr n1 d1 d2 Az Dz Mz tcz Pz Cz Gz Tz : ℝ) (hz : 0 < z) (hk : 0 < k)
    (hkc : 0 < kc) (hti : 0 < ti) (hts : 0 < ts) (hrr : 0 < rr) (hn1 : 0 < n1) (hd1 : 0 < d1)
    (hd2 : 0 < d2) (eAz : Az = (1 + ti * z) * (1 + n1 * z))
    (eDz : Dz = 1 + d1 * z + d2 * z ^ 2) (eMz : Mz = 1 + ts * z) (etcz : tcz = ti / (k * kc))
    (ePz : Pz = tcz * z * Dz * Mz + Az) (eCz : Cz = kc * (1 + 1 / (ti * z)))
    (eGz : Gz = k * (1 + n1 * z) / Dz) (eTz : Tz = Cz * Gz / (1 + Cz * Gz / Mz)) :
    (Tz - 1) * rr / z ^ 2 = rr * (ts * Az - tcz * Dz * Mz) / (z * Pz) := by
  subst eTz eGz eCz ePz etcz eMz eDz eAz
  field_simp
  ring

/-- For the second-order plant under the ramp, the transform of the measured error is rr·tcz·Dz·Mz/(z·Pz). -/
theorem measured_error_transform_for_ramp (z k kc ti ts rr n1 d1 d2 Dz Mz Az tcz Pz Cz Gz Tz : ℝ) (hz : 0 < z) (hk : 0 < k)
    (hkc : 0 < kc) (hti : 0 < ti) (hts : 0 < ts) (hrr : 0 < rr) (hn1 : 0 < n1) (hd1 : 0 < d1)
    (hd2 : 0 < d2) (eDz : Dz = 1 + d1 * z + d2 * z ^ 2) (eMz : Mz = 1 + ts * z)
    (eAz : Az = (1 + ti * z) * (1 + n1 * z)) (etcz : tcz = ti / (k * kc))
    (ePz : Pz = tcz * z * Dz * Mz + Az) (eCz : Cz = kc * (1 + 1 / (ti * z)))
    (eGz : Gz = k * (1 + n1 * z) / Dz) (eTz : Tz = Cz * Gz / (1 + Cz * Gz / Mz)) :
    (1 - Tz / Mz) * rr / z ^ 2 = rr * tcz * Dz * Mz / (z * Pz) := by
  subst eTz eGz eCz ePz etcz eAz eMz eDz
  field_simp
  ring

/-- For the second-order plant under the ramp, z times the transform of the heater power, which is the transform of its rate of change, equals rr·(1 + ti·z)·Dz·Mz/(k·z·Pz). -/
theorem power_rate_transform_for_ramp (z k kc ti ts rr n1 d1 d2 Cz Dz Mz Az tcz Pz Gz Tz : ℝ) (hz : 0 < z) (hk : 0 < k)
    (hkc : 0 < kc) (hti : 0 < ti) (hts : 0 < ts) (hrr : 0 < rr) (hn1 : 0 < n1) (hd1 : 0 < d1)
    (hd2 : 0 < d2) (eCz : Cz = kc * (1 + 1 / (ti * z))) (eDz : Dz = 1 + d1 * z + d2 * z ^ 2)
    (eMz : Mz = 1 + ts * z) (eAz : Az = (1 + ti * z) * (1 + n1 * z))
    (etcz : tcz = ti / (k * kc)) (ePz : Pz = tcz * z * Dz * Mz + Az)
    (eGz : Gz = k * (1 + n1 * z) / Dz) (eTz : Tz = Cz * Gz / (1 + Cz * Gz / Mz)) :
    z * Cz * (1 - Tz / Mz) * rr / z ^ 2 = rr * (1 + ti * z) * Dz * Mz / (k * z * Pz) := by
  subst eTz eGz ePz etcz eAz eMz eDz eCz
  field_simp
  ring

/-- Let the controller gain be ti/(k·ts), which makes the loop lag equal to ts for plant gain k, while the actual plant gain is k·(1 + dl) with dl > 0. The expression rr·(ts − loop lag) for the limiting true error then equals rr·ts·dl/(1 + dl). -/
theorem true_error_expression_with_gain_mismatch (k ti ts rr dl : ℝ) (hk : 0 < k) (hti : 0 < ti) (hts : 0 < ts) (hrr : 0 < rr)
    (hdl : 0 < dl) :
    rr * (ts - ti / (k * (1 + dl) * ti / (k * ts))) = rr * ts * dl / (1 + dl) := by
  field_simp
  ring

/-- For a first-order plant with the integral time set to the Routh–Hurwitz boundary value tp·ts/(tp + ts) − tc, the characteristic cubic is the product of 1 + tc·(tp + ts)·z² and 1 + z·tp·ts/(tp + ts). -/
theorem characteristic_cubic_factors_at_routh_boundary (z tp ts tc : ℝ) (hz : 0 < z) (htp : 0 < tp) (hts : 0 < ts) (htc : 0 < tc) :
    tc * tp * ts * z ^ 3 + tc * (tp + ts) * z ^ 2 + (tc + (tp * ts / (tp + ts) - tc)) * z + 1 = (1 + tc * (tp + ts) * z ^ 2) * (1 + z * tp * ts / (tp + ts)) := by
  field_simp
  ring

/-- For a first-order plant with integral time equal to tp, the characteristic cubic is the product of 1 + tp·z and tc·ts·z² + tc·z + 1. -/
theorem characteristic_cubic_factors_when_integral_time_equals_plant_lag (z tp ts tc : ℝ) (hz : 0 < z) (htp : 0 < tp) (hts : 0 < ts) (htc : 0 < tc) :
    tc * tp * ts * z ^ 3 + tc * (tp + ts) * z ^ 2 + (tc + tp) * z + 1 = (1 + tp * z) * (tc * ts * z ^ 2 + tc * z + 1) := by
  ring

/-- When controller and plant together have the transfer function 1/(tc·z), as for a first-order plant with integral time tp, the transform of the true error under the ramp is rr·(ts − tc − tc·ts·z)/(z·(tc·ts·z² + tc·z + 1)). -/
theorem true_error_transform_when_integral_time_equals_plant_lag (z ts tc rr Mz : ℝ) (hz : 0 < z) (hts : 0 < ts) (htc : 0 < tc) (hrr : 0 < rr)
    (eMz : Mz = 1 + ts * z) :
    (1 / (tc * z) / (1 + 1 / (tc * z * Mz)) - 1) * rr / z ^ 2 = rr * (ts - tc - tc * ts * z) / (z * (tc * ts * z ^ 2 + tc * z + 1)) := by
  subst eMz
  field_simp
  ring

/-- For a first-order plant with integral time tp and an underdamped loop, tcw = 1/(ts·(w² + sg²)), the transform of the true error splits into einf/z minus (einf·(z + sg) + rr + sg·einf)/((z + sg)² + w²). -/
theorem underdamped_true_error_partial_fractions (z ts rr w sg tcw einf : ℝ) (hz : 0 < z) (hts : 0 < ts) (hrr : 0 < rr) (hw : 0 < w)
    (esg : sg = 1 / (2 * ts)) (etcw : tcw = 1 / (ts * (w ^ 2 + sg ^ 2)))
    (eeinf : einf = rr * (ts - tcw)) :
    rr * (ts - tcw - tcw * ts * z) / (z * (tcw * ts * z ^ 2 + tcw * z + 1)) = einf / z - (einf * (z + sg) + rr + sg * einf) / ((z + sg) ^ 2 + w ^ 2) := by
  subst eeinf etcw esg
  field_simp
  ring

end RampTrackingOfAPiControlled
